import Mathlib

/-!
# Damage integral for a bonded silicon pair in a linear temperature ramp

A bonded silicon pair with a weakened plane is heated at a constant rate. At a fixed absolute temperature T it would split after a time proportional to exp(E/(kT)), where E is an energy per event and k is the Boltzmann constant. Damage is assumed to add up at a rate equal to the inverse of this time, and the pair splits when the damage reaches 1.

The variable u is the dimensionless ratio E/(kT), so it falls as the temperature rises. In terms of u, the damage collected during the ramp is proportional to the integral of exp(−u)/u² over the range of u passed through. For the integral of this function from u to infinity, exp(−u)/u² itself is the leading term at large u and an upper bound, and exp(−u)/(u(u + 2)) is a lower bound.
-/

open Real

namespace DamageIntegralForABondedSilicon

/-- For u > 0, the leading term exp(−u)/u² of the damage integral has the derivative −exp(−u)/u² − 2 exp(−u)/u³ with respect to u. -/
theorem deriv_damage_leading_term (u : ℝ) (hu : 0 < u) :
    deriv (fun u ↦ exp (-u) / u ^ 2) u = (-exp (-u)) / u ^ 2 - 2 * exp (-u) / u ^ 3 := by
  have hder : HasDerivAt (fun u ↦ exp (-u) / u ^ 2) _ u :=
    (hasDerivAt_id' _).fun_neg.exp.fun_div ((hasDerivAt_id' _).fun_pow 2) (by positivity)
  rw [hder.deriv]
  field_simp
  ring

/-- For u > 0, the negative derivative of exp(−u)/(u(u + 2)) with respect to u equals the damage integrand exp(−u)/u² times the factor 1 − 2/(u + 2)². -/
theorem neg_deriv_lower_bound_eq_integrand_mul_factor (u : ℝ) (hu : 0 < u) :
    -deriv (fun u ↦ exp (-u) / (u * (u + 2))) u = exp (-u) / u ^ 2 * (1 - 2 / (u + 2) ^ 2) := by
  have hder : HasDerivAt (fun u ↦ exp (-u) / (u * (u + 2))) _ u :=
    (hasDerivAt_id' _).fun_neg.exp.fun_div ((hasDerivAt_id' _).fun_mul ((hasDerivAt_id' _).add_const 2)) (by positivity)
  rw [hder.deriv]
  field_simp
  ring

end DamageIntegralForABondedSilicon
